import Mathlib

/-!
# Load power of a resonant electromagnetic harvester with coil inductance

An electromagnetic harvester has a proof mass m on a spring, with viscous damping coefficient cd. Its base is driven sinusoidally at the mechanical resonance frequency ω with peak acceleration A, so F0 = mA is the peak driving force. A coil with resistance Rc, inductance L and constant transduction factor G (electromotive force per unit velocity) feeds a load resistance RL. Write X = ωL for the coil reactance, Rs = Rc + G²/cd for the effective source resistance, and x = X/Rs.

The steady-state mean load power is taken as a premise:

P = F0²G²/(2cd²) · RL/((RL + Rs)² + X²).

The last fraction, RL/((RL + Rs)² + X²), is called the load factor. The theorems are algebra and calculus steps on this expression, with their variables taken positive.
-/

open Real

namespace LoadPowerOfAResonantElectromagnetic

/-- For zero coil reactance and the load RL = Rs = Rc + G²/cd, the expression for the mean load power equals F0²/(8cd) · G²/(G² + cd·Rc). -/
theorem matched_load_power_without_inductance (cd G Rc F0 : ℝ) (hcd : 0 < cd) (hG : 0 < G) (hRc : 0 < Rc) (hF0 : 0 < F0) :
    F0 ^ 2 * G ^ 2 / (2 * cd ^ 2) * (Rc + G ^ 2 / cd) / (Rc + G ^ 2 / cd + Rc + G ^ 2 / cd) ^ 2 = F0 ^ 2 / (8 * cd) * G ^ 2 / (G ^ 2 + cd * Rc) := by
  field_simp
  ring

/-- At fixed Rs and X, the derivative of the load factor with respect to the load resistance RL is (Rs² + X² − RL²)/((RL + Rs)² + X²)². -/
theorem deriv_load_factor_wrt_load_resistance (RL Rs X : ℝ) (hRL : 0 < RL) (hRs : 0 < Rs) (hX : 0 < X) :
    deriv (fun RL ↦ RL / ((RL + Rs) ^ 2 + X ^ 2)) RL = (Rs ^ 2 + X ^ 2 - RL ^ 2) / ((RL + Rs) ^ 2 + X ^ 2) ^ 2 := by
  have hder : HasDerivAt (fun RL ↦ RL / ((RL + Rs) ^ 2 + X ^ 2)) _ RL :=
    (hasDerivAt_id' _).fun_div ((((hasDerivAt_id' _).add_const Rs).fun_pow 2).add_const (X ^ 2)) (by positivity)
  rw [hder.deriv]
  ring

/-- With the load kept at RL = Rs and reactance X = Rs·x, the load factor times 4Rs equals 1/(1 + x²/4). This is the ratio of the load power to its value at the same load with zero reactance. -/
theorem power_ratio_with_load_kept_at_source_resistance (Rs x : ℝ) (hRs : 0 < Rs) (hx : 0 < x) :
    Rs / ((Rs + Rs) ^ 2 + (Rs * x) ^ 2) * 4 * Rs = 1 / (1 + x ^ 2 / 4) := by
  field_simp
  ring

end LoadPowerOfAResonantElectromagnetic
